import Mathlib

/-!
# Dividing the gap between two channel cracks in a film on a compliant layer

A brittle elastic film of thickness h and plane-strain modulus Ep carries, when uncracked, a uniform tensile stress sig. It is bonded to an elastic layer on a rigid substrate. The layer transmits only shear, locally, with transfer length L = √(Ep·h·d/μ), where d is its thickness and μ its shear modulus. Parallel channel cracks sever the film into independent strips.

The following expressions are taken as given. In a strip of width w, at position x from its centre, the displacement from the uncracked state is u(x) = −(sig·L/Ep)·sinh(x/L)/cosh(w/(2L)), and the film stress is sig + Ep·du/dx. Forming the strip releases the energy R(w) = (h·sig²·L/Ep)·tanh(w/(2L)) per unit channel length. The distance between two existing cracks is gap, and Gmid is the energy released per unit crack area by a new channel advancing steadily midway between them.
-/

open Real

namespace DividingTheGapBetweenTwoChannel

/-- For the displacement u(x) of a strip of width w, the film stress sig + Ep·du/dx is zero at the crack face x = w/2. -/
theorem film_stress_vanishes_at_right_crack_face (w L Ep sig : ℝ) (hw : 0 < w) (hL : 0 < L) (hEp : 0 < Ep) (hsig : 0 < sig) :
    sig + Ep * deriv (fun x ↦ (-sig) * L / Ep * sinh (x / L) / cosh (w / (2 * L))) (w / 2) = 0 := by
  have hder : HasDerivAt (fun x ↦ (-sig) * L / Ep * sinh (x / L) / cosh (w / (2 * L))) _ (w / 2) :=
    (((hasDerivAt_id' _).div_const L).sinh.const_mul ((-sig) * L / Ep)).div_const (cosh (w / (2 * L)))
  rw [hder.deriv]
  field_simp
  ring

/-- The energy released by two strips of width gap/2, minus that released by one strip of width gap, divided by the film thickness h, equals the midway driving force Gmid = (sig²·L/Ep)·[2·tanh(gap/(4L)) − tanh(gap/(2L))]. -/
theorem midway_driving_force_from_strip_energy_difference (gap L Ep h sig Gmid : ℝ) (hgap : 0 < gap) (hL : 0 < L) (hEp : 0 < Ep) (hh : 0 < h)
    (hsig : 0 < sig)
    (eGmid : Gmid = sig ^ 2 * L / Ep * (2 * tanh (gap / (4 * L)) - tanh (gap / (2 * L)))) :
    (2 * (h * sig ^ 2 * L / Ep * tanh (gap / 2 / (2 * L))) - h * sig ^ 2 * L / Ep * tanh (gap / (2 * L))) / h = Gmid := by
  subst eGmid
  field_simp
  ring

end DividingTheGapBetweenTwoChannel
